import Mathlib

/-!
# Dopant–vacancy pairs in a diamond lattice: correlation factor, diffusivity and pairing kinetics

A dilute dopant in a diamond lattice (bond length d) moves by swapping with a neighbouring vacancy at rate ws; the vacancy swaps with a given host neighbour at rate ns. A square well binds the vacancy on the 28 sites out to third neighbours. Neglecting break-up, the dopant jumps at mean rate ws/7. With the vacancy adjacent, the mean unit vector of the dopant's next jump is etas times the unit vector towards the vacancy; the correlation factor is (1 − etas)/(1 + etas). The value of etas is a hypothesis.

For pair formation, the free-vacancy concentration C_V and the local total dopant concentration ctot are held fixed. kcap = k₊C_V is the capture rate per unpaired dopant, kdis the break-up rate per pair, cAt the unpaired concentration at time tt, and b its initial excess over the equilibrium value.
-/

open Real

namespace DopantVacancyPairsInADiamond

/-- For positive swap rates, etas = 5·ws/(5·ws + 8·ns) satisfies (ws + 3·ns)·etas = ws + (7/5)·ns·etas, the equation for the mean direction of the dopant's next jump when the vacancy is a first neighbour. -/
theorem next_jump_bias_satisfies_first_neighbour_balance (ws ns etas : ℝ) (hws : 0 < ws) (hns : 0 < ns)
    (eetas : etas = 5 * ws / (5 * ws + 8 * ns)) :
    (ws + 3 * ns) * etas = ws + 7 / 5 * ns * etas := by
  subst eetas
  field_simp
  ring

/-- With etas = 5·ws/(5·ws + 8·ns) and positive swap rates, the correlation factor (1 − etas)/(1 + etas) equals 4·ns/(5·ws + 4·ns). -/
theorem pair_correlation_factor_in_swap_rates (ws ns etas : ℝ) (hws : 0 < ws) (hns : 0 < ns)
    (eetas : etas = 5 * ws / (5 * ws + 8 * ns)) :
    (1 - etas) / (1 + etas) = 4 * ns / (5 * ws + 4 * ns) := by
  subst eetas
  field_simp
  ring

/-- With etas = 5·ws/(5·ws + 8·ns) and positive swap rates, one sixth of the mean jump rate ws/7 times the correlation factor, which is the pair diffusivity divided by d², equals 2·ws·ns/(21·(5·ws + 4·ns)). -/
theorem pair_diffusivity_over_bond_length_squared_in_swap_rates (ws ns etas : ℝ) (hws : 0 < ws) (hns : 0 < ns)
    (eetas : etas = 5 * ws / (5 * ws + 8 * ns)) :
    ws / 7 * (1 - etas) / (1 + etas) / 6 = 2 * ws * ns / (21 * (5 * ws + 4 * ns)) := by
  subst eetas
  field_simp
  ring

/-- The unpaired concentration cAt = kdis·ctot/(kdis + kcap) + b·exp(−(kdis + kcap)·tt), with all parameters and tt positive, has time derivative −kcap·cAt + kdis·(ctot − cAt): loss by vacancy capture plus gain by break-up of pairs. -/
theorem exponential_relaxation_solves_pairing_rate_equation (b tt kcap kdis ctot cAt : ℝ) (hb : 0 < b) (htt : 0 < tt) (hkcap : 0 < kcap)
    (hkdis : 0 < kdis) (hctot : 0 < ctot)
    (ecAt : cAt = kdis * ctot / (kdis + kcap) + b * exp ((-(kdis + kcap)) * tt)) :
    deriv (fun tt ↦ kdis * ctot / (kdis + kcap) + b * exp ((-(kdis + kcap)) * tt)) tt = (-kcap) * cAt + kdis * (ctot - cAt) := by
  subst ecAt
  have hder : HasDerivAt (fun tt ↦ kdis * ctot / (kdis + kcap) + b * exp ((-(kdis + kcap)) * tt)) _ tt :=
    (((hasDerivAt_id' _).const_mul (-(kdis + kcap))).exp.const_mul b).const_add (kdis * ctot / (kdis + kcap))
  rw [hder.deriv]
  field_simp
  ring

end DopantVacancyPairsInADiamond
